import Mathlib

/-!
# Umklapp-limited thermal conductivity of a cubic crystal

In an fcc crystal at low temperature, phonons have linear, isotropic branches with speeds ct (transverse) and cl (longitudinal). Normal collisions dominate, and heat resistance comes from umklapp events merging two transverse phonons into a longitudinal one. The conductivity then varies with temperature Ts as Ts⁶·exp(tu/Ts), where tu is the umklapp threshold energy over the Boltzmann constant kb. hb is the reduced Planck constant, Ch the heat capacity per volume, gg the length of the shortest reciprocal-lattice vectors, css = ct·cl/(ct + cl), and q3 the outgoing wavenumber at threshold. Gam is the integral, over one incoming wavenumber at threshold, of the coupling strength times both incoming wavenumbers. Without the factor exp(−tu/Ts), I2 is the coupling-weighted Boltzmann integral over events for one reciprocal vector, and Ss is half the sum per volume of event rate times squared reciprocal-vector component along the gradient.
-/

open Real

namespace UmklappLimitedThermalConductivityOfA

/-- With the given expressions for I2 and Ss, the prefactor of exp(tu/Ts) in the thermal conductivity, kb·Ts²·(Ch/(3·hb))²/Ss, equals (4π⁴/3)·hb·ct·cl²·Ch²/(kb·gg²·Gam). -/
theorem umklapp_conductivity_prefactor (kb hb ct cl gg Gam Ts Ch css q3 I2 Ss : ℝ) (hkb : 0 < kb) (hhb : 0 < hb) (hct : 0 < ct)
    (hcl : 0 < cl) (hgg : 0 < gg) (hGam : 0 < Gam) (hTs : 0 < Ts) (hCh : 0 < Ch)
    (ecss : css = ct * cl / (ct + cl)) (eq3 : q3 = css * gg / cl)
    (eI2 : I2 = (2 * π * kb * Ts / (hb * css)) ^ 2 * q3 / gg * Gam / (hb * (ct + cl)))
    (eSs : Ss = 8 * gg ^ 2 / 3 / (2 * (2 * π) ^ 6) * I2) :
    kb * Ts ^ 2 * (Ch / (3 * hb)) ^ 2 / Ss = 4 * π ^ 4 / 3 * hb * ct * cl ^ 2 * Ch ^ 2 / (kb * gg ^ 2 * Gam) := by
  subst eSs eI2 eq3 ecss
  field_simp
  ring

/-- For a thermal conductivity proportional to Ts⁶·exp(tu/Ts), the logarithmic slope with respect to temperature, d ln κ/d ln Ts, is 6 − tu/Ts. -/
theorem umklapp_conductivity_log_slope (Ts tu : ℝ) (hTs : 0 < Ts) (htu : 0 < tu) :
    Ts * deriv (fun Ts ↦ log (Ts ^ 6 * exp (tu / Ts))) Ts = 6 - tu / Ts := by
  have hder : HasDerivAt (fun Ts ↦ log (Ts ^ 6 * exp (tu / Ts))) _ Ts :=
    (((hasDerivAt_id' _).fun_pow 6).fun_mul ((hasDerivAt_const _ tu).fun_div (hasDerivAt_id' _) (by positivity)).exp).log (by positivity)
  rw [hder.deriv]
  field_simp
  ring

end UmklappLimitedThermalConductivityOfA
